import Mathlib

/-!
# Photovoltage of illuminated p-type silicon: slopes in temperature and redox potential

An illuminated p-type silicon electrode at open circuit touches a solution with a redox couple. Premises are Boltzmann statistics, low injection, fixed surface band edges and a photocurrent density j far above the dark loss prefactors.

In the first theorem, electrons are lost only in the neutral bulk. Ts is the thermal voltage k_BT/e and Es the gap divided by e. The squared intrinsic density is nᵢ² = B·Ts³·exp(−Es/Ts), and Cs = j·L·N/(e·D·B), with diffusion length L, acceptor density N and electron diffusion coefficient D. Es and Cs are held constant.

In the second, holes also oxidise the reduced species, at fixed rate constant and concentration. s is the shift of the redox potential from its starting value, divided by k_BT/e, and q is the starting ratio of hole-transfer loss to bulk loss. The function −log(1 + q·exp s) is the photovoltage minus its bulk-loss limit, divided by k_BT/e.
-/

open Real

namespace PhotovoltageOfIlluminatedPTypeSilicon

/-- With bulk loss alone, the derivative of the photovoltage V with respect to the thermal voltage Ts is −(Es + 3·Ts − V)/Ts. -/
theorem deriv_bulk_photovoltage_wrt_thermal_voltage (Ts Es Cs : ℝ) (hTs : 0 < Ts) (hEs : 0 < Es) (hCs : 0 < Cs) :
    deriv (fun Ts ↦ Ts * log (Cs / (Ts ^ 3 * exp ((-Es) / Ts)))) Ts = (-(Es + 3 * Ts - Ts * log (Cs / (Ts ^ 3 * exp ((-Es) / Ts))))) / Ts := by
  have hder : HasDerivAt (fun Ts ↦ Ts * log (Cs / (Ts ^ 3 * exp ((-Es) / Ts)))) _ Ts :=
    (hasDerivAt_id' _).fun_mul (((hasDerivAt_const _ Cs).fun_div (((hasDerivAt_id' _).fun_pow 3).fun_mul ((hasDerivAt_const _ (-Es)).fun_div (hasDerivAt_id' _) (by positivity)).exp) (by positivity)).log (by positivity))
  rw [hder.deriv]
  field_simp
  ring

/-- With both loss paths, the slope of the photovoltage against the redox potential is minus the fraction of the total loss that is due to hole transfer. -/
theorem deriv_photovoltage_wrt_redox_potential (s q : ℝ) (hq : 0 < q) :
    deriv (fun s ↦ -log (1 + q * exp s)) s = (-q) * exp s / (1 + q * exp s) := by
  have hder : HasDerivAt (fun s ↦ -log (1 + q * exp s)) _ s :=
    ((((hasDerivAt_id' _).exp.const_mul q).const_add 1).log (by positivity)).fun_neg
  rw [hder.deriv]
  ring

end PhotovoltageOfIlluminatedPTypeSilicon
